import Mathlib

/-!
# Four-wave mixing in a waveguide with linear loss

Two pump photons become a signal and an idler photon in a single-mode waveguide. The waves are continuous and linearly phase-matched, with equal linear loss and one real nonlinear coefficient; no idler enters.

u is the power loss coefficient times the guide length. For a weak signal, the ratio of output idler to input signal power is proportional to exp(−u)(1 − exp(−u))².

bp, bs and bi are the pump, signal and idler envelopes, divided by the square root of the input pump power and with the loss decay removed. cp, cs and ci stand for their complex conjugates; the theorems treat all six as independent positive real variables. The function differentiated there is the Hamiltonian of the scaled wave equations.

sg is the input signal power divided by the input pump power. Jn is the idler power divided by the input pump power, with the loss decay removed.
-/

open Real

namespace FourWaveMixingInAWaveguide

/-- The derivative of the length factor exp(−u)(1 − exp(−u))² of the weak-signal conversion with respect to u is exp(−u)(1 − exp(−u))(3 exp(−u) − 1). -/
theorem deriv_conversion_length_factor (u : ℝ) (hu : 0 < u) :
    deriv (fun u ↦ exp (-u) * (1 - exp (-u)) ^ 2) u = exp (-u) * (1 - exp (-u)) * (3 * exp (-u) - 1) := by
  have hder : HasDerivAt (fun u ↦ exp (-u) * (1 - exp (-u)) ^ 2) _ u :=
    (hasDerivAt_id' _).fun_neg.exp.fun_mul (((hasDerivAt_id' _).fun_neg.exp.const_sub 1).fun_pow 2)
  rw [hder.deriv]
  ring

/-- The derivative of the Hamiltonian with respect to cp is the sum of the self-phase and cross-phase terms of the pump and the mixing term 2·bs·bi·cp. -/
theorem deriv_hamiltonian_pump_conjugate (bp cp bs cs bi ci : ℝ) (hbp : 0 < bp) (hcp : 0 < cp) (hbs : 0 < bs) (hcs : 0 < cs)
    (hbi : 0 < bi) (hci : 0 < ci) :
    deriv (fun cp ↦ (bp * cp) ^ 2 / 2 + (bs * cs) ^ 2 / 2 + (bi * ci) ^ 2 / 2 + 2 * (bp * cp * bs * cs + bp * cp * bi * ci + bs * cs * bi * ci) + cp ^ 2 * bs * bi + bp ^ 2 * cs * ci) cp = (bp * cp + 2 * bs * cs + 2 * bi * ci) * bp + 2 * bs * bi * cp := by
  have hder : HasDerivAt (fun cp ↦ (bp * cp) ^ 2 / 2 + (bs * cs) ^ 2 / 2 + (bi * ci) ^ 2 / 2 + 2 * (bp * cp * bs * cs + bp * cp * bi * ci + bs * cs * bi * ci) + cp ^ 2 * bs * bi + bp ^ 2 * cs * ci) _ cp :=
    ((((((((hasDerivAt_id' _).const_mul bp).fun_pow 2).div_const 2).add_const ((bs * cs) ^ 2 / 2)).add_const ((bi * ci) ^ 2 / 2)).fun_add (((((((hasDerivAt_id' _).const_mul bp).mul_const bs).mul_const cs).fun_add ((((hasDerivAt_id' _).const_mul bp).mul_const bi).mul_const ci)).add_const (bs * cs * bi * ci)).const_mul 2)).fun_add ((((hasDerivAt_id' _).fun_pow 2).mul_const bs).mul_const bi)).add_const (bp ^ 2 * cs * ci)
  rw [hder.deriv]
  ring

/-- The derivative of the Hamiltonian with respect to cs is the sum of the self-phase and cross-phase terms of the signal and the mixing term bp²·ci. -/
theorem deriv_hamiltonian_signal_conjugate (bp cp bs cs bi ci : ℝ) (hbp : 0 < bp) (hcp : 0 < cp) (hbs : 0 < bs) (hcs : 0 < cs)
    (hbi : 0 < bi) (hci : 0 < ci) :
    deriv (fun cs ↦ (bp * cp) ^ 2 / 2 + (bs * cs) ^ 2 / 2 + (bi * ci) ^ 2 / 2 + 2 * (bp * cp * bs * cs + bp * cp * bi * ci + bs * cs * bi * ci) + cp ^ 2 * bs * bi + bp ^ 2 * cs * ci) cs = (bs * cs + 2 * bp * cp + 2 * bi * ci) * bs + bp ^ 2 * ci := by
  have hder : HasDerivAt (fun cs ↦ (bp * cp) ^ 2 / 2 + (bs * cs) ^ 2 / 2 + (bi * ci) ^ 2 / 2 + 2 * (bp * cp * bs * cs + bp * cp * bi * ci + bs * cs * bi * ci) + cp ^ 2 * bs * bi + bp ^ 2 * cs * ci) _ cs :=
    ((((((((hasDerivAt_id' _).const_mul bs).fun_pow 2).div_const 2).const_add ((bp * cp) ^ 2 / 2)).add_const ((bi * ci) ^ 2 / 2)).fun_add (((((hasDerivAt_id' _).const_mul (bp * cp * bs)).add_const (bp * cp * bi * ci)).fun_add ((((hasDerivAt_id' _).const_mul bs).mul_const bi).mul_const ci)).const_mul 2)).add_const (cp ^ 2 * bs * bi)).fun_add (((hasDerivAt_id' _).const_mul (bp ^ 2)).mul_const ci)
  rw [hder.deriv]
  ring

/-- The derivative of the Hamiltonian with respect to ci is the sum of the self-phase and cross-phase terms of the idler and the mixing term bp²·cs. -/
theorem deriv_hamiltonian_idler_conjugate (bp cp bs cs bi ci : ℝ) (hbp : 0 < bp) (hcp : 0 < cp) (hbs : 0 < bs) (hcs : 0 < cs)
    (hbi : 0 < bi) (hci : 0 < ci) :
    deriv (fun ci ↦ (bp * cp) ^ 2 / 2 + (bs * cs) ^ 2 / 2 + (bi * ci) ^ 2 / 2 + 2 * (bp * cp * bs * cs + bp * cp * bi * ci + bs * cs * bi * ci) + cp ^ 2 * bs * bi + bp ^ 2 * cs * ci) ci = (bi * ci + 2 * bp * cp + 2 * bs * cs) * bi + bp ^ 2 * cs := by
  have hder : HasDerivAt (fun ci ↦ (bp * cp) ^ 2 / 2 + (bs * cs) ^ 2 / 2 + (bi * ci) ^ 2 / 2 + 2 * (bp * cp * bs * cs + bp * cp * bi * ci + bs * cs * bi * ci) + cp ^ 2 * bs * bi + bp ^ 2 * cs * ci) _ ci :=
    (((((((hasDerivAt_id' _).const_mul bi).fun_pow 2).div_const 2).const_add ((bp * cp) ^ 2 / 2 + (bs * cs) ^ 2 / 2)).fun_add (((((hasDerivAt_id' _).const_mul (bp * cp * bi)).const_add (bp * cp * bs * cs)).fun_add ((hasDerivAt_id' _).const_mul (bs * cs * bi))).const_mul 2)).add_const (cp ^ 2 * bs * bi)).fun_add ((hasDerivAt_id' _).const_mul (bp ^ 2 * cs))
  rw [hder.deriv]
  ring

/-- With scaled pump, signal and idler powers 1 − 2Jn, sg + Jn and Jn, the self-phase and cross-phase part of the Hamiltonian minus its input value is (2 − sg)Jn − 3Jn². -/
theorem phase_modulation_energy_change (sg Jn : ℝ) (hsg : 0 < sg) (hJn : 0 < Jn) :
    (1 - 2 * Jn) ^ 2 / 2 + (sg + Jn) ^ 2 / 2 + Jn ^ 2 / 2 + 2 * (1 - 2 * Jn) * (sg + 2 * Jn) + 2 * (sg + Jn) * Jn - 1 / 2 - sg ^ 2 / 2 - 2 * sg = (2 - sg) * Jn - 3 * Jn ^ 2 := by
  ring

end FourWaveMixingInAWaveguide
